import Mathlib

/-!
# Gas composition in the equilibrium Ni(s) + 4 CO(g) ⇌ Ni(CO)₄(g) at constant pressure

Pure carbon monoxide reacts with excess solid nickel, Ni(s) + 4 CO(g) ⇌ Ni(CO)₄(g), at fixed temperature under a piston that holds the total pressure at q. The gases form an ideal mixture, the carbonyl does not condense, and the chemical potential of the solid is taken as independent of pressure.

The symbol x is the fraction of the CO consumed. Per mole of initial CO, the gas holds 1 − x moles of CO and x/4 moles of carbonyl. The partial pressures, p₁ for CO and p₂ for the carbonyl, are the mole fractions times q. At equilibrium p₂/p₁⁴ equals the pressure equilibrium constant Kₚ. The equilibrium condition is expressed through the function f(x) = (x/4)(1 − 3x/4)³/(1 − x)⁴. All theorems assume x > 0 and nonzero denominators.
-/

open Real

namespace GasCompositionInTheEquilibriumNi

/-- Per mole of initial CO, the 1 − x moles of unreacted CO and the x/4 moles of carbonyl add up to 1 − 3x/4 moles of gas. -/
theorem total_gas_amount_per_initial_mole (x : ℝ) (hx : 0 < x) :
    1 - x + x / 4 = 1 - 3 * x / 4 := by
  ring

/-- For a total pressure q > 0, with each partial pressure equal to its mole fraction times q, the quantity q³p₂/p₁⁴ equals f(x) = (x/4)(1 − 3x/4)³/(1 − x)⁴. -/
theorem pressure_quotient_in_terms_of_conversion (x q : ℝ) (hx : 0 < x) (hq : 0 < q) (hne : (q * (1 - x) / (1 - x + x / 4)) ^ 4 ≠ 0)
    (hne1 : 1 - x + x / 4 ≠ 0) (hne2 : (1 - x) ^ 4 ≠ 0) :
    q ^ 3 * (q * (x / 4) / (1 - x + x / 4)) / (q * (1 - x) / (1 - x + x / 4)) ^ 4 = x / 4 * (1 - 3 * x / 4) ^ 3 / (1 - x) ^ 4 := by
  field_simp
  ring

/-- The three terms 1/x − 9/(4 − 3x) + 4/(1 − x), which arise on differentiating ln f with respect to x, combine into the single fraction 4/[x(1 − x)(4 − 3x)]. -/
theorem log_derivative_terms_as_single_fraction (x : ℝ) (hx : 0 < x) (hne : 4 - 3 * x ≠ 0) (hne1 : 1 - x ≠ 0)
    (hne2 : x * (1 - x) * (4 - 3 * x) ≠ 0) :
    1 / x - 9 / (4 - 3 * x) + 4 / (1 - x) = 4 / (x * (1 - x) * (4 - 3 * x)) := by
  grind

/-- The mole fraction of the carbonyl, its amount x/4 divided by the total amount of gas 1 − 3x/4, equals x/(4 − 3x). -/
theorem carbonyl_mole_fraction (x : ℝ) (hx : 0 < x) (hne : 1 - 3 * x / 4 ≠ 0) (hne1 : 4 - 3 * x ≠ 0) :
    x / 4 / (1 - 3 * x / 4) = x / (4 - 3 * x) := by
  field_simp

end GasCompositionInTheEquilibriumNi
